import Mathlib

/-!
# Steady state and transient in the etching of a random silicon–germanium alloy

A random Si–Ge alloy is etched in HCl at constant temperature and gas composition. Each exposed Si atom leaves at the constant rate kS, each exposed Ge atom at the constant rate kG. Every departure uncovers one new atom at the same site, which is Ge with probability x, the Ge fraction of the bulk. The surface has so many sites that fractions equal probabilities.

m = (1 − x)/kS + x/kG is the mean exposure time per atom, r = 1/m the steady etch rate in atoms per site and unit time, and th = (x/kG)/m the steady Ge fraction of the surface atoms. lam = (1 − x)·kG + x·kS is the relaxation rate of the surface composition, and tht is the Ge fraction of the surface atoms at time t, for a surface that starts with the bulk composition.
-/

open Real

namespace SteadyStateAndTransientInThe

/-- The surface Ge fraction that relaxes exponentially from x towards th at rate lam satisfies the surface balance. Its time derivative is the rate at which Ge is uncovered minus the rate at which Ge leaves, per site. -/
theorem exponential_relaxation_satisfies_germanium_balance (x kS kG t lam m th tht : ℝ) (hx : 0 < x) (hkS : 0 < kS) (hkG : 0 < kG) (ht : 0 < t)
    (hne : m ≠ 0) (hne1 : (1 - x) / kS + x / kG ≠ 0) (elam : lam = (1 - x) * kG + x * kS)
    (em : m = (1 - x) / kS + x / kG) (eth : th = x / kG / m)
    (etht : tht = th + (x - th) * exp ((-lam) * t)) :
    deriv (fun t ↦ x / kG / ((1 - x) / kS + x / kG) + (x - x / kG / ((1 - x) / kS + x / kG)) * exp ((-((1 - x) * kG + x * kS)) * t)) t = x * (kS * (1 - tht) + kG * tht) - kG * tht := by
  subst etht eth em elam
  have hder : HasDerivAt (fun t ↦ x / kG / ((1 - x) / kS + x / kG) + (x - x / kG / ((1 - x) / kS + x / kG)) * exp ((-((1 - x) * kG + x * kS)) * t)) _ t :=
    (((hasDerivAt_id' _).const_mul (-((1 - x) * kG + x * kS))).exp.const_mul (x - x / kG / ((1 - x) / kS + x / kG))).const_add (x / kG / ((1 - x) / kS + x / kG))
  rw [hder.deriv]
  grind

/-- The arithmetic mean of kS and kG, weighted with the steady surface fractions, equals their harmonic mean weighted with the bulk fractions, which is r. -/
theorem surface_weighted_mean_eq_steady_etch_rate (x kS kG m r th : ℝ) (hx : 0 < x) (hkS : 0 < kS) (hkG : 0 < kG) (hne : m ≠ 0)
    (em : m = (1 - x) / kS + x / kG) (er : r = 1 / m) (eth : th = x / kG / m) :
    kS * (1 - th) + kG * th = r := by
  subst eth er em
  grind

/-- The Ge fraction of the bulk exceeds that of the steady surface by x(1 − x)(kG − kS)/lam. -/
theorem bulk_minus_steady_surface_germanium_fraction (x kS kG lam m th : ℝ) (hx : 0 < x) (hkS : 0 < kS) (hkG : 0 < kG) (hne : m ≠ 0)
    (hne1 : lam ≠ 0) (elam : lam = (1 - x) * kG + x * kS) (em : m = (1 - x) / kS + x / kG)
    (eth : th = x / kG / m) :
    x - th = x * (1 - x) * (kG - kS) / lam := by
  subst eth em elam
  grind

/-- The etch rate of a surface with the bulk composition exceeds the steady etch rate by x(1 − x)(kG − kS)²/lam. -/
theorem initial_minus_steady_etch_rate (x kS kG lam m r : ℝ) (hx : 0 < x) (hkS : 0 < kS) (hkG : 0 < kG) (hne : m ≠ 0)
    (hne1 : lam ≠ 0) (elam : lam = (1 - x) * kG + x * kS) (em : m = (1 - x) / kS + x / kG)
    (er : r = 1 / m) :
    (1 - x) * kS + x * kG - r = x * (1 - x) * (kG - kS) ^ 2 / lam := by
  subst er em elam
  field_simp
  ring

end SteadyStateAndTransientInThe
